import Mathlib

/-!
# Bilinear coupling of polarisation and spiral order in a magnet

A magnet has a spin density modulated along x with wave number k. Its x component is m1·cos(kx), and its y component is w·cos(kx) + Qv·sin(kx), where Qv is the order parameter of the spiral phase. With m1 and k held fixed, Qv couples bilinearly to the polarisation P along y. The free energy per volume is taken as a(T − Tz)Qv²/2 + b·Qv⁴/4 + P²/(2X) − g·P·Qv − Ef·P. Here T is the temperature, Tz the temperature at which the bare quadratic coefficient of Qv vanishes, X the bare susceptibility ∂P/∂Ef at fixed Qv, g the coupling constant and Ef the electric field along y. The constants a and b set the quadratic and quartic terms. The shifted temperature is Tcs = Tz + g²X/a.
-/

open Real

namespace BilinearCouplingOfPolarisationAndSpiral

/-- For the spin components Mx = m1·cos(kx) and My = w·cos(kx), the combination Mx·∂My/∂x − My·∂Mx/∂x is zero at every x. -/
theorem magnetoelectric_bracket_zero_for_in_phase_spin_components (x k m1 w : ℝ) :
    m1 * cos (k * x) * deriv (fun x ↦ w * cos (k * x)) x - w * cos (k * x) * deriv (fun x ↦ m1 * cos (k * x)) x = 0 := by
  have hder1 : HasDerivAt (fun x ↦ w * cos (k * x)) _ x :=
    ((hasDerivAt_id' _).const_mul k).cos.const_mul w
  have hder2 : HasDerivAt (fun x ↦ m1 * cos (k * x)) _ x :=
    ((hasDerivAt_id' _).const_mul k).cos.const_mul m1
  rw [hder1.deriv, hder2.deriv]
  ring

/-- With the polarisation set to X(Ef + g·Qv), the free energy per volume equals a(T − Tcs)Qv²/2 + b·Qv⁴/4 − g·X·Ef·Qv − X·Ef²/2. The temperature Tz in the quadratic term is thereby replaced by Tcs. -/
theorem free_energy_with_polarisation_eliminated (a b g X T Tz Ef Qv Tcs : ℝ) (ha : 0 < a) (hb : 0 < b) (hg : 0 < g) (hX : 0 < X)
    (hT : 0 < T) (hTz : 0 < Tz) (hEf : 0 < Ef) (eTcs : Tcs = Tz + g ^ 2 * X / a) :
    a * (T - Tz) * Qv ^ 2 / 2 + b * Qv ^ 4 / 4 + (X * (Ef + g * Qv)) ^ 2 / (2 * X) - g * (X * (Ef + g * Qv)) * Qv - Ef * (X * (Ef + g * Qv)) = a * (T - Tcs) * Qv ^ 2 / 2 + b * Qv ^ 4 / 4 - g * X * Ef * Qv - X * Ef ^ 2 / 2 := by
  subst eTcs
  field_simp
  ring

end BilinearCouplingOfPolarisationAndSpiral
